import Mathlib

/-!
# Capture of mobile iron ions by charged oxide precipitates in silicon

Iron ions diffuse in silicon with diffusivity D and are captured on reaching the surface of a spherical oxide precipitate. They drift in its unscreened Coulomb field; image and elastic forces are left out. The precipitates act independently.

For an attractive precipitate, r is the distance from its centre, s its radius, and q the distance at which the Coulomb energy has the magnitude k_BT. The steady ion concentration at r, divided by its value c∞ far away, is prof.

A and B are the decay rates of the iron concentration for attractive and repulsive precipitates with charges of equal magnitude. Radius, number density and D are the same in both cases. Lm = (A − B)/ln(A/B) is the rate that the model then predicts for neutral precipitates.
-/

open Real

namespace CaptureOfMobileIronIonsBy

/-- For the concentration profile prof around an attractive precipitate, the inward ion current through the sphere of radius r, divided by 4πDc∞, equals q/(1 − exp(−q/s)). This value does not depend on r. -/
theorem inward_current_of_attractive_profile (r s q prof : ℝ) (hr : 0 < r) (hs : 0 < s) (hq : 0 < q) (hne : 1 - exp ((-q) / s) ≠ 0)
    (eprof : prof = (1 - exp (q / r - q / s)) / (1 - exp ((-q) / s))) :
    r ^ 2 * deriv (fun r ↦ (1 - exp (q / r - q / s)) / (1 - exp ((-q) / s))) r + q * prof = q / (1 - exp ((-q) / s)) := by
  subst eprof
  have hder : HasDerivAt (fun r ↦ (1 - exp (q / r - q / s)) / (1 - exp ((-q) / s))) _ r :=
    ((((hasDerivAt_const _ q).fun_div (hasDerivAt_id' _) (by positivity)).sub_const (q / s)).exp.const_sub 1).div_const (1 - exp ((-q) / s))
  rw [hder.deriv]
  field_simp
  ring

/-- The derivative of ln Lm with respect to ln A, at fixed repulsive rate B, is 1/(1 − B/A) − 1/ln(A/B). -/
theorem relative_sensitivity_of_neutral_rate_to_attractive_rate (A B Lm : ℝ) (hA : 0 < A) (hB : 0 < B) (hne : log (A / B) ≠ 0) (hne1 : Lm ≠ 0)
    (hne2 : 1 - B / A ≠ 0) (eLm : Lm = (A - B) / log (A / B)) :
    A * deriv (fun A ↦ (A - B) / log (A / B)) A / Lm = 1 / (1 - B / A) - 1 / log (A / B) := by
  subst eLm
  have hder : HasDerivAt (fun A ↦ (A - B) / log (A / B)) _ A :=
    ((hasDerivAt_id' _).sub_const B).fun_div (((hasDerivAt_id' _).div_const B).log (by positivity)) hne
  rw [hder.deriv]
  grind

end CaptureOfMobileIronIonsBy
